import Mathlib

/-!
# Germanium surface segregation during growth of a SiGe well

A silicon–germanium alloy grows on Si(001) plane by plane. All planes have equally many sites, each filled by Si or Ge, with random mixing within a plane. The surface plane exchanges atoms with the plane directly below it until the two are in equilibrium; deeper planes are frozen. Moving one Ge atom up to the surface plane in exchange for one Si atom changes the energy by −E_s, where E_s > 0 does not depend on composition.

Here x is the germanium fraction of the plane directly below the surface plane, which in steady growth equals that of the deposited alloy. The germanium fraction of the surface plane is fx. The exchange factor is q = exp(E_s/(k_B T)), with temperature T and Boltzmann constant k_B, and r = √q = exp(E_s/(2 k_B T)).
-/

open Real

namespace GermaniumSurfaceSegregationDuringGrowthOf

/-- If the surface fraction is fx = q x/(1 + (q − 1) x), then the Ge-to-Si ratio in the surface plane is q times the Ge-to-Si ratio in the plane below. -/
theorem surface_fraction_satisfies_exchange_equilibrium (x q fx : ℝ) (hx : 0 < x) (hq : 0 < q) (hne : 1 + (q - 1) * x ≠ 0)
    (hne1 : (1 - fx) * x ≠ 0) (efx : fx = q * x / (1 + (q - 1) * x)) :
    fx * (1 - x) / ((1 - fx) * x) = q := by
  subst efx
  grind

/-- The derivative of the surface fraction q x/(1 + (q − 1) x) with respect to the germanium fraction x of the plane below is q/(1 + (q − 1) x)². -/
theorem deriv_surface_fraction_wrt_fraction_below (x q : ℝ) (hx : 0 < x) (hq : 0 < q) (hne : 1 + (q - 1) * x ≠ 0)
    (hne1 : (1 + (q - 1) * x) ^ 2 ≠ 0) :
    deriv (fun x ↦ q * x / (1 + (q - 1) * x)) x = q / (1 + (q - 1) * x) ^ 2 := by
  have hder : HasDerivAt (fun x ↦ q * x / (1 + (q - 1) * x)) _ x :=
    ((hasDerivAt_id' _).const_mul q).fun_div (((hasDerivAt_id' _).const_mul (q - 1)).const_add 1) hne
  rw [hder.deriv]
  ring

/-- For the surface fraction fx = q x/(1 + (q − 1) x), the germanium excess of the surface plane over the plane below is fx − x = (q − 1) x (1 − x)/(1 + (q − 1) x). -/
theorem surface_excess_eq (x q fx : ℝ) (hx : 0 < x) (hq : 0 < q) (hne : 1 + (q - 1) * x ≠ 0)
    (efx : fx = q * x / (1 + (q - 1) * x)) :
    fx - x = (q - 1) * x * (1 - x) / (1 + (q - 1) * x) := by
  subst efx
  grind

/-- With q = r², the surface excess differs from (r − 1)/(r + 1) by a term containing a perfect square. This difference is (r − 1)/(r + 1) times (1 − (1 + r) x)², divided by 1 + (r² − 1) x. -/
theorem surface_excess_gap_eq_square_form (x r : ℝ) (hx : 0 < x) (hr : 0 < r) (hne : 1 + (r ^ 2 - 1) * x ≠ 0) :
    (r - 1) / (r + 1) - (r ^ 2 - 1) * x * (1 - x) / (1 + (r ^ 2 - 1) * x) = (r - 1) / (r + 1) * (1 - (1 + r) * x) ^ 2 / (1 + (r ^ 2 - 1) * x) := by
  field_simp
  ring

end GermaniumSurfaceSegregationDuringGrowthOf
